import Mathlib

/-!
# Characteristic polynomial of the high-low-high constraint in NAND flash

On a NAND flash word line, coupling to the nearest neighbours is assumed to cause a misread exactly when an erased cell (0) lies between two programmed cells (1), so the pattern 101 is forbidden. For cells with q levels 0, …, q−1, the forbidden pattern is taken to be (q−1), 0, (q−1). Single-level cells have q = 2.

Allowed words are counted by a three-state transfer matrix T_q with rows (q−1, 1, 0), (q−2, 1, 1), (q−1, 0, 0). Its characteristic polynomial in the variable z is p_q(z) = det(z·I − T_q), and the capacity in bits per cell is log₂ of its largest root. The variable w is defined by z = (q + 2w√(q²−3))/3, which becomes z = 2(1+w)/3 for q = 2. The theorems are algebraic identities for this polynomial, with z, w and q positive real numbers.
-/

open Real

namespace CharacteristicPolynomialOfTheHighLow

/-- The characteristic polynomial for single-level cells, z(z−1)² − 1, expands to z³ − 2z² + z − 1. -/
theorem single_level_char_poly_expansion (z : ℝ) (hz : 0 < z) :
    z * (z - 1) ^ 2 - 1 = z ^ 3 - 2 * z ^ 2 + z - 1 := by
  ring

/-- At z = 2(1+w)/3, the single-level polynomial z³ − 2z² + z − 1 equals (2/27)(4w³ − 3w − 25/2). -/
theorem single_level_char_poly_depressed_form (w : ℝ) (hw : 0 < w) :
    (2 * (1 + w) / 3) ^ 3 - 2 * (2 * (1 + w) / 3) ^ 2 + 2 * (1 + w) / 3 - 1 = 2 / 27 * (4 * w ^ 3 - 3 * w - 25 / 2) := by
  ring

/-- The determinant expression for cells with q levels, (z−q+1)(z−1)z − (q−2)z − (q−1), expands to z³ − qz² + z − (q−1). -/
theorem q_level_char_poly_expansion (z q : ℝ) (hz : 0 < z) (hq : 0 < q) :
    (z - q + 1) * (z - 1) * z - (q - 2) * z - (q - 1) = z ^ 3 - q * z ^ 2 + z - (q - 1) := by
  ring

/-- At z = (q + 2w√(q²−3))/3, the polynomial p_q(z) equals [2(√(q²−3))³(4w³ − 3w) − (2q³ + 18q − 27)]/27. -/
theorem q_level_char_poly_depressed_form (w q : ℝ) (hw : 0 < w) (hq : 0 < q) :
    ((q + 2 * w * √(q ^ 2 - 3)) / 3) ^ 3 - q * ((q + 2 * w * √(q ^ 2 - 3)) / 3) ^ 2 + (q + 2 * w * √(q ^ 2 - 3)) / 3 - (q - 1) = (2 * (√(q ^ 2 - 3)) ^ 3 * (4 * w ^ 3 - 3 * w) - (2 * q ^ 3 + 18 * q - 27)) / 27 := by
  grind

/-- The polynomial p_q(z) = z³ − qz² + z − (q−1) can be written as (z−q)(z²+1) + 1. -/
theorem q_level_char_poly_eq_product_add_one (z q : ℝ) (hz : 0 < z) (hq : 0 < q) :
    (z - q) * (z ^ 2 + 1) + 1 = z ^ 3 - q * z ^ 2 + z - (q - 1) := by
  ring

/-- At z = q−1, the polynomial p_q(z) takes the value −(q−1)². -/
theorem q_level_char_poly_at_q_sub_one (q : ℝ) (hq : 0 < q) :
    (q - 1) ^ 3 - q * (q - 1) ^ 2 + (q - 1) - (q - 1) = -(q - 1) ^ 2 := by
  ring

end CharacteristicPolynomialOfTheHighLow
